import Mathlib

/-!
# Stokes flow around a sphere with a finite slip length

An uncharged sphere is dragged at constant velocity through a viscous liquid that is at rest far away. The flow is creeping, and no liquid crosses the surface. Navier's condition holds there: the tangential velocity of the liquid relative to the surface is the slip length divided by the viscosity, times the tangential viscous traction.

s is the slip length divided by the sphere's radius, and th is the polar angle measured from the direction of motion. With the sphere's radius and speed as units, the radial velocity of the liquid at distance r from the centre is cos th · (3 Al/(2r) − Ga/(2r³)), where Al = (1 + 2s)/(1 + 3s) and Ga = 1/(1 + 3s). Al is also the drag divided by its value without slip.
-/

open Real

namespace StokesFlowAroundASphereWith

/-- At the surface, r = 1, the radial velocity of the liquid equals cos th, the radial component of the sphere's velocity. -/
theorem radial_velocity_at_surface_matches_sphere (s th : ℝ) (hs : 0 < s) (hth : 0 < th) :
    cos th * (3 * ((1 + 2 * s) / (1 + 3 * s)) / (2 * 1) - 1 / (1 + 3 * s) / (2 * 1 ^ 3)) = cos th := by
  field_simp
  ring

/-- The reciprocal of the drag ratio Al is its no-slip value 1 plus s/(1 + 2s). -/
theorem inverse_drag_ratio_eq_one_add_slip_term (s Al : ℝ) (hs : 0 < s) (eAl : Al = (1 + 2 * s) / (1 + 3 * s)) :
    1 / Al = 1 + s / (1 + 2 * s) := by
  subst eAl
  field_simp
  ring

/-- The ratio Ga/Al of the two flow coefficients is its no-slip value 1 minus 2s/(1 + 2s). -/
theorem flow_coefficient_ratio_eq_one_sub_slip_term (s Al Ga : ℝ) (hs : 0 < s) (eAl : Al = (1 + 2 * s) / (1 + 3 * s))
    (eGa : Ga = 1 / (1 + 3 * s)) :
    Ga / Al = 1 - 2 * s / (1 + 2 * s) := by
  subst eGa eAl
  field_simp
  ring

end StokesFlowAroundASphereWith
